import Mathlib

/-!
# Large-momentum tail of the Compton profile of an electron gas

In a homogeneous, non-relativistic electron gas, electrons of band mass m repel through e²/r. The large-momentum tail is assumed to come from two-electron encounters. Here a = ħ²/(me²), k is a wave number, ħq the momentum along the Compton axis, kf the Fermi wave number of the unpolarised gas, and Gs the antiparallel-spin pair distribution at contact (Gs/2 is the spin-averaged value).

The following are taken as given. In three dimensions the unpolarised density is ρ = kf³/(3π²), the Compton profile per electron has the tail ρGs/(3a²q⁶), and the free-gas peak is 3/(4kf). In a plane the density is ρ₂ = kf²/(2π) and the tail is 3πρ₂/(16a²q⁵) times the planar contact value. At weak coupling both contact values are 1. Parallel spins in three dimensions have the cusp factor 1 + r/(4a) at separation r, and −8π/k⁴ is the regularised Fourier transform of r.
-/

open Real

namespace LargeMomentumTailOfTheCompton

/-- The Compton tail of the unpolarised three-dimensional gas, divided by the free-gas peak height 3/(4kf), equals (C/3)(kf/q)⁶, where C = (8/(9π²))·(1/(kf·a))²·(Gs/2). -/
theorem bulk_tail_over_free_peak_height (q a Gs kf : ℝ) (hq : 0 < q) (ha : 0 < a) (hGs : 0 < Gs) (hkf : 0 < kf) :
    kf ^ 3 / (3 * π ^ 2) * Gs / (3 * a ^ 2 * q ^ 6) / (3 / (4 * kf)) = 8 / (9 * π ^ 2) * (1 / (kf * a)) ^ 2 * (Gs / 2) / 3 * (kf / q) ^ 6 := by
  field_simp
  ring

/-- The derivative of the transform −8π/k⁴ with respect to k, multiplied by the parallel-spin cusp coefficient 1/(4a), equals 8π/(a·k⁵). -/
theorem derivative_of_cusp_transform_times_parallel_spin_coefficient (k a : ℝ) (hk : 0 < k) (ha : 0 < a) :
    deriv (fun k ↦ (-8) * π / k ^ 4) k / (4 * a) = 8 * π / (a * k ^ 5) := by
  have hder : HasDerivAt (fun k ↦ (-8) * π / k ^ 4) _ k :=
    (hasDerivAt_const _ ((-8) * π)).fun_div ((hasDerivAt_id' _).fun_pow 4) (by positivity)
  rw [hder.deriv]
  field_simp
  ring

/-- For unpolarised gases with the same a and kf and both contact values equal to 1, the planar Compton tail divided by the three-dimensional tail at the same q equals 27π²q/(32kf). -/
theorem planar_to_bulk_tail_ratio_at_weak_coupling (q a kf : ℝ) (hq : 0 < q) (ha : 0 < a) (hkf : 0 < kf) :
    3 * π * (kf ^ 2 / (2 * π)) / (16 * a ^ 2 * q ^ 5) / (kf ^ 3 / (3 * π ^ 2) / (3 * a ^ 2 * q ^ 6)) = 27 * π ^ 2 * q / (32 * kf) := by
  field_simp
  ring

end LargeMomentumTailOfTheCompton
